import Mathlib

/-!
# Nuclear stopping and the scattering function: Coulomb case, stopping unit and examples

An ion (mass m1, energy E) loses energy in independent, elastic, nonrelativistic collisions with resting atoms (mass m2). The recoil energy T is at most Tm = γE, with γ = 4·m1·m2/(m1+m2)². A is the screening length, Ks = Z₁Z₂e²/(4πε₀) the Coulomb coupling of the nuclei, and ep = E/E₀ the reduced energy, with E₀ = Ks·(m1+m2)/(A·m2). The collision variable is t = ep²·T/Tm, and x = √t.

The scaling premise is dσ/dt = πA²·f(x)/(2x³), equivalently dσ/dT = πA²·ep²·f(x)/(2·Tm·x³), with one continuous scattering function f for all energies. The nuclear stopping ∫T dσ is S₀·sₙ(ep), with unit S₀ = πA²γE₀. The reduced stopping sₙ is the mean of f over [0, ep], inverted by f(x) = d[x·sₙ(x)]/dx.

In the examples, fpoly is 1 − 2x + 3x², and sig is the constant total cross section of isotropic centre-of-mass scattering.
-/

open Real

namespace NuclearStoppingAndTheScatteringFunction

/-- Rutherford's cross section in reduced variables, (A/(4·ep))²/(t/ep²)², multiplied by the solid angle factor dΩ/dt = 4π/ep², equals the scaling form of dσ/dt with f(x) = 1/(2x). -/
theorem rutherford_cross_section_in_scaling_form (t ep A : ℝ) (ht : 0 < t) (hep : 0 < ep) (hA : 0 < A) :
    (A / (4 * ep)) ^ 2 / (t / ep ^ 2) ^ 2 * 4 * π / ep ^ 2 = π * A ^ 2 * (1 / (2 * √t)) / (2 * (√t) ^ 3) := by
  grind

/-- With γ and E₀ written out, the stopping unit S₀ = πA²γE₀ equals 4π·A·Ks·m1/(m1+m2). -/
theorem stopping_unit_closed_form (A m1 m2 Ks : ℝ) (hA : 0 < A) (hm1 : 0 < m1) (hm2 : 0 < m2) (hKs : 0 < Ks) :
    π * A ^ 2 * (4 * m1 * m2 / (m1 + m2) ^ 2) * Ks * (m1 + m2) / (A * m2) = 4 * π * A * Ks * m1 / (m1 + m2) := by
  field_simp

/-- For the example f(x) = 1 − 2x + 3x², the stopping integrand T·dσ/dt, with T = Tm·t/ep², equals (πA²·Tm/ep²)·(1/(2√t) − 1 + 3√t/2). -/
theorem stopping_integrand_for_quadratic_scattering_function (t ep A Tm : ℝ) (ht : 0 < t) (hep : 0 < ep) (hA : 0 < A) (hTm : 0 < Tm) :
    Tm * t / ep ^ 2 * π * A ^ 2 * (1 - 2 * √t + 3 * (√t) ^ 2) / (2 * (√t) ^ 3) = π * A ^ 2 * Tm / ep ^ 2 * (1 / (2 * √t) - 1 + 3 * √t / 2) := by
  grind

/-- For the reduced stopping curve sₙ(x) = 1 − x + x², the derivative of x·sₙ(x) at x > 0 is the scattering function 1 − 2x + 3x². -/
theorem inversion_of_quadratic_stopping_curve (x fpoly : ℝ) (hx : 0 < x) (efpoly : fpoly = 1 - 2 * x + 3 * x ^ 2) :
    deriv (fun x ↦ x * (1 - x + x ^ 2)) x = fpoly := by
  subst efpoly
  have hder : HasDerivAt (fun x ↦ x * (1 - x + x ^ 2)) _ x :=
    (hasDerivAt_id' _).fun_mul (((hasDerivAt_id' _).const_sub 1).fun_add ((hasDerivAt_id' _).fun_pow 2))
  rw [hder.deriv]
  ring

/-- Inserting the energy-dependent expression 2·sig·x³/(πA²·ep²) for f in the formula for dσ/dT gives sig/Tm, the flat recoil spectrum of isotropic centre-of-mass scattering. -/
theorem energy_dependent_f_gives_isotropic_recoil_spectrum (x ep A Tm sig : ℝ) (hx : 0 < x) (hep : 0 < ep) (hA : 0 < A) (hTm : 0 < Tm)
    (hsig : 0 < sig) :
    π * A ^ 2 * ep ^ 2 / (2 * Tm * x ^ 3) * (2 * sig * x ^ 3 / (π * A ^ 2 * ep ^ 2)) = sig / Tm := by
  field_simp

end NuclearStoppingAndTheScatteringFunction
